import Mathlib

/-!
# Emissivity of a good conductor at a given angle and polarisation

A smooth, isotropic, opaque, non-magnetic metal borders vacuum. Radiation has angular frequency ω and makes an angle θ with the surface normal. The metal's resistivity ρ is real, the displacement current in it is neglected, and the wave in it is taken to run along the normal. With fields varying as exp(−iωt), the surface impedance in units of the vacuum impedance is (1 − i)s, where s = √(ε₀ωρ/2).

The symbol u is cos θ, and es and ep are the emissivities for s and p polarisation. Let η be the ratio of tangential E to tangential H in the wave arriving from the vacuum, in units of the vacuum impedance: 1/u for s polarisation and u for p polarisation. The metal absorbs the fraction 4ηs/((η + s)² + s²) of the incident flux, which equals the emissivity by Kirchhoff's law.
-/

open Real

namespace EmissivityOfAGoodConductorAt

/-- For s polarisation, with η = 1/cos θ, the absorbed fraction 4ηs/((η + s)² + s²) equals the emissivity 4su/(1 + 2su + 2s²u²). -/
theorem s_polarised_emissivity_eq_absorbed_fraction (s u es : ℝ) (hs : 0 < s) (hu : 0 < u)
    (ees : es = 4 * s * u / (1 + 2 * s * u + 2 * s ^ 2 * u ^ 2)) :
    4 * (1 / u) * s / ((1 / u + s) ^ 2 + s ^ 2) = es := by
  subst ees
  field_simp
  ring

/-- For p polarisation, with η = cos θ, the absorbed fraction 4ηs/((η + s)² + s²) equals the emissivity 4su/(u² + 2su + 2s²). -/
theorem p_polarised_emissivity_eq_absorbed_fraction (s u ep : ℝ) (hs : 0 < s) (hu : 0 < u)
    (eep : ep = 4 * s * u / (u ^ 2 + 2 * s * u + 2 * s ^ 2)) :
    4 * u * s / ((u + s) ^ 2 + s ^ 2) = ep := by
  subst eep
  ring

/-- At cos θ = √2 s, the formula for the p-polarised emissivity gives 2√2 − 2, whatever the positive value of s. -/
theorem p_polarised_emissivity_at_cos_eq_sqrt_two_mul_s (s : ℝ) (hs : 0 < s) :
    4 * s * (√2 * s) / ((√2 * s) ^ 2 + 2 * s * (√2 * s) + 2 * s ^ 2) = 2 * √2 - 2 := by
  grind

end EmissivityOfAGoodConductorAt
